import Mathlib

/-!
# Collision terms in the thermal diffusion of a binary gas

A dilute classical gas of two species with molecular masses M1 and M2 has a temperature gradient. Particles collide elastically, and the velocity distribution is perturbed to first order in S(W) = W(W² − 5/2), W being the reduced velocity. With the collision integrals Ω⁽ˡ,ˢ⁾ of a colliding pair, As = Ω⁽²,²⁾/(2Ω⁽¹,¹⁾), Bs = (5Ω⁽¹,²⁾ − Ω⁽¹,³⁾)/(3Ω⁽¹,¹⁾) and be = 25/4 − 3·Bs. The mass fractions of the pair are v1 = M1/(M1 + M2) and v2 = M2/(M1 + M2).

A collision bracket is the collision average of S for one particle times the change of S, in units of −8Ω⁽¹,¹⁾. It is direct if both factors belong to the same particle, and cross if they belong to the two partners. The direct brackets of species 1 and 2 are v2·P1 and v1·P2; the cross bracket is −√(v1·v2)·P12.
-/

open Real

namespace CollisionTermsInTheThermalDiffusion

/-- The determinant P1·P2 − P12² of the unlike-collision coefficients, times 4/5, is the sum of a term in the squared difference of the mass fractions and a term proportional to As. -/
theorem unlike_collision_determinant_eq (M1 M2 As Bs be v1 v2 P1 P12 P2 : ℝ) (hM1 : 0 < M1) (hM2 : 0 < M2) (hAs : 0 < As)
    (hBs : 0 < Bs) (ebe : be = 25 / 4 - 3 * Bs) (ev1 : v1 = M1 / (M1 + M2))
    (ev2 : v2 = M2 / (M1 + M2)) (eP1 : P1 = 15 / 2 * v1 ^ 2 + 4 * As * v1 * v2 + be * v2 ^ 2)
    (eP12 : P12 = v1 * v2 * (15 / 2 + be - 4 * As))
    (eP2 : P2 = 15 / 2 * v2 ^ 2 + 4 * As * v1 * v2 + be * v1 ^ 2) :
    4 / 5 * (P1 * P2 - P12 ^ 2) = 6 * be * (v1 - v2) ^ 2 + 16 / 5 * v1 * v2 * As * (15 / 2 + be) := by
  subst eP2 eP12 eP1 ev2 ev1 ebe
  field_simp
  ring

/-- For mechanically identical species, the coefficient S₁ of the mole fraction of species 1 in the numerator of the thermal diffusion factor is zero. -/
theorem thermal_diffusion_numerator_coefficient_eq_zero_of_identical_species (As : ℝ) (hAs : 0 < As) :
    1 / (1 + 1) / (1 / (1 + 1)) * As - 4 * (1 / (1 + 1)) * (1 / (1 + 1)) * As - 15 / 2 * (1 / (1 + 1)) * (1 / (1 + 1) - 1 / (1 + 1)) = 0 := by
  ring

end CollisionTermsInTheThermalDiffusion
